import Mathlib

/-!
# Binary liquid of atoms of unequal size: composition, entropic curvature and interaction

A binary liquid consists of small atoms A and large atoms B. Volumes add on mixing, and r is the molar volume of B divided by that of A. The mole fraction of B is x; its volume fraction is pB or p. The amounts of A and B in moles are nA and nB.

The liquid is divided into sites of the size of an A atom, so that a B atom fills the volume of r sites. The entropy of mixing is of Flory–Huggins form. Its contribution to the Gibbs energy of mixing per mole of sites, divided by RT, is (1 − p)·ln(1 − p) + (p/r)·ln p. The second derivative of this contribution with respect to p is the entropic curvature, 1/(1 − p) + 1/(r·p).

The enthalpy of mixing per mole of sites is chi·RT times the product of the two volume fractions. For the whole liquid, divided by RT, it is chi·nA·r·nB/(nA + r·nB).
-/

open Real

namespace BinaryLiquidOfAtomsOfUnequal

/-- The mole fraction of B equals pB/(pB + r·(1 − pB)), where pB is the volume fraction of B. -/
theorem mole_fraction_from_volume_fraction (x r pB : ℝ) (hx : 0 < x) (hr : 0 < r) (hne : 1 - x + r * x ≠ 0)
    (hne1 : pB + r * (1 - pB) ≠ 0) (epB : pB = r * x / (1 - x + r * x)) :
    pB / (pB + r * (1 - pB)) = x := by
  subst epB
  field_simp
  ring

/-- The entropic curvature equals (1 + 1/√r)² plus the square of √r·p − (1 − p) divided by r·p·(1 − p). -/
theorem entropic_curvature_complete_square (p r : ℝ) (hp : 0 < p) (hr : 0 < r) (hne : 1 - p ≠ 0) (hne1 : r * p * (1 - p) ≠ 0) :
    1 / (1 - p) + 1 / (r * p) = (1 + 1 / √r) ^ 2 + (√r * p - (1 - p)) ^ 2 / (r * p * (1 - p)) := by
  grind

end BinaryLiquidOfAtomsOfUnequal
